import Mathlib

/-!
# Slope transport on an ion-eroded ripple: the correct speed and a wrong one

Ions travelling in the −z direction erode a surface z = h(x,t) of slope p = tan θ. The sputter yield depends only on the incidence angle θ. Flux and density are uniform; reflection, redeposition, diffusion and flow are neglected, so ∂h/∂t = −V(p). Slopes travel horizontally at V′ = dV/dp; the wrong speed dV/dθ equals (1+p²)V′.

The assumed model yield gives V = V₀s²exp(1−s), where s = √(1+p²) = sec θ (written ss or sq). Then vp = V′/V₀ and gp = V″/V₀, whose wrong counterpart is gwp = cos²θ·(d²V/dθ²)/V₀. A separate test law is V = va + u·p, with positive constants va, u.

The initial ripple has mean slope pb, amplitude aa, wavenumber kk, slope p0s and slope derivative dp0s = d(p0s)/dx. Here x is horizontal position (for paths, the starting position); t is time for the test law and V₀ × time for the model yield.
-/

open Real

namespace SlopeTransportOnAnIonEroded

/-- The model yield relative to its normal-incidence value, s²exp(1−s), has the derivative s(2−s)exp(1−s) with respect to s = sec θ. -/
theorem model_yield_derivative_in_secant (ss : ℝ) (hss : 0 < ss) :
    deriv (fun ss ↦ ss ^ 2 * exp (1 - ss)) ss = ss * (2 - ss) * exp (1 - ss) := by
  have hder : HasDerivAt (fun ss ↦ ss ^ 2 * exp (1 - ss)) _ ss :=
    ((hasDerivAt_id' _).fun_pow 2).fun_mul ((hasDerivAt_id' _).const_sub 1).exp
  rw [hder.deriv]
  ring

/-- The initial ripple pb·x + aa·cos(kk·x) has the slope p0s = pb − aa·kk·sin(kk·x). -/
theorem initial_ripple_slope (x kk aa pb p0s : ℝ) (hx : 0 < x) (hkk : 0 < kk) (haa : 0 < aa) (hpb : 0 < pb)
    (ep0s : p0s = pb - aa * kk * sin (kk * x)) :
    deriv (fun x ↦ pb * x + aa * cos (kk * x)) x = p0s := by
  subst ep0s
  have hder : HasDerivAt (fun x ↦ pb * x + aa * cos (kk * x)) _ x :=
    ((hasDerivAt_id' _).const_mul pb).fun_add (((hasDerivAt_id' _).const_mul kk).cos.const_mul aa)
  rw [hder.deriv]
  ring

/-- The ripple that moves rigidly sideways at speed u and downward at speed va satisfies the erosion equation of the test law, ∂h/∂t = −(va + u·∂h/∂x). -/
theorem sliding_ripple_solves_test_law (x t u va kk aa pb : ℝ) (hx : 0 < x) (ht : 0 < t) (hu : 0 < u) (hva : 0 < va)
    (hkk : 0 < kk) (haa : 0 < aa) (hpb : 0 < pb) :
    deriv (fun t ↦ pb * (x - u * t) + aa * cos (kk * (x - u * t)) - va * t) t = -(va + u * deriv (fun x ↦ pb * (x - u * t) + aa * cos (kk * (x - u * t)) - va * t) x) := by
  have hder1 : HasDerivAt (fun t ↦ pb * (x - u * t) + aa * cos (kk * (x - u * t)) - va * t) _ t :=
    (((((hasDerivAt_id' _).const_mul u).const_sub x).const_mul pb).fun_add (((((hasDerivAt_id' _).const_mul u).const_sub x).const_mul kk).cos.const_mul aa)).fun_sub ((hasDerivAt_id' _).const_mul va)
  have hder2 : HasDerivAt (fun x ↦ pb * (x - u * t) + aa * cos (kk * (x - u * t)) - va * t) _ x :=
    ((((hasDerivAt_id' _).sub_const (u * t)).const_mul pb).fun_add ((((hasDerivAt_id' _).sub_const (u * t)).const_mul kk).cos.const_mul aa)).sub_const (va * t)
  rw [hder1.deriv, hder2.deriv]
  ring

/-- For paths that leave the ripple at the test law's wrong speed u(1 + p0s²), the derivative of the position at time t with respect to the starting position is 1 + 2·u·p0s·dp0s·t. -/
theorem wrong_path_spacing_for_test_law (x t u kk aa pb dp0s p0s : ℝ) (hx : 0 < x) (ht : 0 < t) (hu : 0 < u) (hkk : 0 < kk)
    (haa : 0 < aa) (hpb : 0 < pb) (edp0s : dp0s = (-aa) * kk ^ 2 * cos (kk * x))
    (ep0s : p0s = pb - aa * kk * sin (kk * x)) :
    deriv (fun x ↦ x + u * (1 + (pb - aa * kk * sin (kk * x)) ^ 2) * t) x = 1 + 2 * u * p0s * dp0s * t := by
  subst ep0s edp0s
  have hder : HasDerivAt (fun x ↦ x + u * (1 + (pb - aa * kk * sin (kk * x)) ^ 2) * t) _ x :=
    (hasDerivAt_id' _).fun_add ((((((((hasDerivAt_id' _).const_mul kk).sin.const_mul (aa * kk)).const_sub pb).fun_pow 2).const_add 1).const_mul u).mul_const t)
  rw [hder.deriv]
  ring

/-- At the crest x = 0 of the initial ripple, minus the x-derivative of the test law's wrong speed u(1 + p0s²) equals 2·u·pb·aa·kk². -/
theorem wrong_speed_gradient_at_crest (u kk aa pb : ℝ) (hu : 0 < u) (hkk : 0 < kk) (haa : 0 < aa) (hpb : 0 < pb) :
    -deriv (fun x ↦ u * (1 + (pb - aa * kk * sin (kk * x)) ^ 2)) 0 = 2 * u * pb * aa * kk ^ 2 := by
  have hder : HasDerivAt (fun x ↦ u * (1 + (pb - aa * kk * sin (kk * x)) ^ 2)) _ 0 :=
    ((((((hasDerivAt_id' _).const_mul kk).sin.const_mul (aa * kk)).const_sub pb).fun_pow 2).const_add 1).const_mul u
  rw [hder.deriv]
  simp
  ring

/-- For the model yield, the explicit expressions for gwp, gp and vp satisfy gwp = (1 + p²)·gp + 2p·vp: the wrong coefficient is the correct one multiplied by 1 + p², plus an extra term. -/
theorem wrong_coefficient_in_terms_of_correct_one (p sq gp gwp vp : ℝ) (hne : sq ≠ 0) (esq : sq = √(1 + p ^ 2))
    (egp : gp = exp (1 - sq) * (sq ^ 3 - 4 * sq ^ 2 + sq + 3) / sq)
    (egwp : gwp = exp (1 - sq) * (sq ^ 4 - 6 * sq ^ 3 + 5 * sq ^ 2 + 5 * sq - 4))
    (evp : vp = p * (2 - sq) * exp (1 - sq)) :
    gwp = (1 + p ^ 2) * gp + 2 * p * vp := by
  subst evp egwp egp esq
  grind

/-- For paths that leave the ripple at the model yield's correct speed V′(p0s), the derivative of the position with respect to the starting position is 1 + t·g·dp0s. Here t stands for V₀ × time, and g = exp(1−s)(s³ − 4s² + s + 3)/s with s = √(1 + p0s²). -/
theorem correct_path_spacing_for_model_yield (x t kk aa pb dp0s p0s : ℝ) (hx : 0 < x) (ht : 0 < t) (hkk : 0 < kk) (haa : 0 < aa)
    (hpb : 0 < pb) (hne : √(1 + p0s ^ 2) ≠ 0) (edp0s : dp0s = (-aa) * kk ^ 2 * cos (kk * x))
    (ep0s : p0s = pb - aa * kk * sin (kk * x)) :
    deriv (fun x ↦ x + (pb - aa * kk * sin (kk * x)) * (2 - √(1 + (pb - aa * kk * sin (kk * x)) ^ 2)) * exp (1 - √(1 + (pb - aa * kk * sin (kk * x)) ^ 2)) * t) x = 1 + t * (exp (1 - √(1 + p0s ^ 2)) * ((√(1 + p0s ^ 2)) ^ 3 - 4 * (√(1 + p0s ^ 2)) ^ 2 + √(1 + p0s ^ 2) + 3) / √(1 + p0s ^ 2)) * dp0s := by
  subst ep0s edp0s
  have hder : HasDerivAt (fun x ↦ x + (pb - aa * kk * sin (kk * x)) * (2 - √(1 + (pb - aa * kk * sin (kk * x)) ^ 2)) * exp (1 - √(1 + (pb - aa * kk * sin (kk * x)) ^ 2)) * t) _ x :=
    (hasDerivAt_id' _).fun_add (((((((hasDerivAt_id' _).const_mul kk).sin.const_mul (aa * kk)).const_sub pb).fun_mul ((((((((hasDerivAt_id' _).const_mul kk).sin.const_mul (aa * kk)).const_sub pb).fun_pow 2).const_add 1).sqrt (by positivity)).const_sub 2)).fun_mul ((((((((hasDerivAt_id' _).const_mul kk).sin.const_mul (aa * kk)).const_sub pb).fun_pow 2).const_add 1).sqrt (by positivity)).const_sub 1).exp).mul_const t)
  rw [hder.deriv]
  grind

end SlopeTransportOnAnIonEroded
